import Mathlib

/-!
# Length and direction in the free energy of a perovskite ferroelectric

A homogeneous single-domain perovskite ferroelectric is held at fixed temperature and zero stress. Its polarization has the components p1, p2, p3 along the cubic axes. Fl is the free energy per volume relative to the unpolarized state, taken as Fl = b1·ss + b11·(p1⁴ + p2⁴ + p3⁴) + b12·qq. Here ss = p1² + p2² + p3² is the squared length of the polarization, and qq = p1²p2² + p1²p3² + p2²p3². The coefficients b11 and b12 are positive, and b1 = −2·b11·Ps², where Ps > 0 is the magnitude of the spontaneous polarization in the tetragonal state at zero field. D stands for b12 − 2·b11.
-/

open Real

namespace LengthAndDirectionInTheFree

/-- The free energy per volume equals b1·ss + b11·ss², which depends only on the length of the polarization, plus D·qq. -/
theorem free_energy_in_terms_of_ss_and_qq (p1 p2 p3 b11 b12 Ps D b1 qq ss Fl : ℝ) (hb11 : 0 < b11) (hb12 : 0 < b12) (hPs : 0 < Ps)
    (eD : D = b12 - 2 * b11) (eb1 : b1 = (-2) * b11 * Ps ^ 2)
    (eqq : qq = p1 ^ 2 * p2 ^ 2 + p1 ^ 2 * p3 ^ 2 + p2 ^ 2 * p3 ^ 2)
    (ess : ss = p1 ^ 2 + p2 ^ 2 + p3 ^ 2)
    (eFl : Fl = b1 * ss + b11 * (p1 ^ 4 + p2 ^ 4 + p3 ^ 4) + b12 * qq) :
    Fl = b1 * ss + b11 * ss ^ 2 + D * qq := by
  subst eFl ess eqq eb1 eD
  ring

/-- The squared differences between the squared polarization components, summed over the three pairs of axes, equal 2·ss² − 6·qq. -/
theorem sum_sq_differences_of_squared_components (p1 p2 p3 qq ss : ℝ) (eqq : qq = p1 ^ 2 * p2 ^ 2 + p1 ^ 2 * p3 ^ 2 + p2 ^ 2 * p3 ^ 2)
    (ess : ss = p1 ^ 2 + p2 ^ 2 + p3 ^ 2) :
    (p1 ^ 2 - p2 ^ 2) ^ 2 + (p1 ^ 2 - p3 ^ 2) ^ 2 + (p2 ^ 2 - p3 ^ 2) ^ 2 = 2 * ss ^ 2 - 6 * qq := by
  subst ess eqq
  ring

end LengthAndDirectionInTheFree
